import Mathlib

/-!
# Orbital mixing in a two-orbital model with the weighted Wolfsberg–Helmholz formula

Two real normalised orbitals φi, φj (F 2s and Na 3s in NaF) have energies Hii = −m and Hjj = −p, with Hii < Hjj < 0, and overlap S, written Ss or s. Their mean energy is M = (Hii+Hjj)/2, their asymmetry d = (Hii−Hjj)/(Hii+Hjj), and their off-diagonal Hamiltonian element Hij = K′SM.

The unnormalised eigenstates are φi+uφj (lower) and φj−vφi (upper); u > 0 means in-phase, bonding mixing. Their orthogonality and vanishing mutual coupling give the premises Ss = (v−u)/(1−uv) and Ks = 1+d(v+u)/(v−u), where Ks is K′. The mixing margin is K′−1−d.

The weighted Wolfsberg–Helmholz formula with constant k models K′ as Kw = k+d²+d⁴(1−k). The bracket Bs is (k−1)(1+d)(1+d²)−d. Finally, Vs = Hij−S·Hii is the Hamiltonian element between φi and φj−Sφi, the part of φj orthogonal to φi.
-/

open Real

namespace OrbitalMixingInATwoOrbital

/-- For positive mixing ratios u and v and overlap Ss = (v−u)/(1−uv), the Mulliken population of φj in the lower state, u(u+Ss)/(1+2Ss·u+u²), equals uv/(1+uv), provided the denominators are nonzero. -/
theorem mulliken_population_from_mixing_ratios (u v Ss : ℝ) (hu : 0 < u) (hv : 0 < v) (hne : 1 - u * v ≠ 0)
    (hne1 : 1 + 2 * Ss * u + u ^ 2 ≠ 0) (eSs : Ss = (v - u) / (1 - u * v)) :
    u * (u + Ss) / (1 + 2 * Ss * u + u ^ 2) = u * v / (1 + u * v) := by
  subst eSs
  grind

/-- For positive asymmetry d and distinct positive mixing ratios u and v, the mixing margin Ks−1−d equals 2du/(v−u). -/
theorem mixing_margin_from_mixing_ratios (u v d Ks : ℝ) (hu : 0 < u) (hv : 0 < v) (hd : 0 < d) (hne : v - u ≠ 0)
    (eKs : Ks = 1 + d * (v + u) / (v - u)) :
    Ks - 1 - d = 2 * d * u / (v - u) := by
  subst eKs
  field_simp
  ring

/-- For equal orbital energies, where K′ = k, the in-phase and out-of-phase levels in units of M are (1+ks)/(1+s) and (1−ks)/(1−s). The first minus the second equals 2s(k−1)/(1−s²). -/
theorem level_splitting_at_equal_orbital_energies (s k : ℝ) (hs : 0 < s) (hk : 0 < k) (hne : 1 - s ≠ 0) (hne1 : 1 - s ^ 2 ≠ 0) :
    (1 + k * s) / (1 + s) - (1 - k * s) / (1 - s) = 2 * s * (k - 1) / (1 - s ^ 2) := by
  field_simp
  ring

/-- For positive asymmetry d and distinct positive mixing ratios u and v, the factor Ks of the off-diagonal element satisfies Ks−1+d = 2dv/(v−u). -/
theorem coupling_factor_minus_one_plus_asymmetry_from_mixing_ratios (u v d Ks : ℝ) (hu : 0 < u) (hv : 0 < v) (hd : 0 < d) (hne : v - u ≠ 0)
    (eKs : Ks = 1 + d * (v + u) / (v - u)) :
    Ks - 1 + d = 2 * d * v / (v - u) := by
  subst eKs
  field_simp
  ring

/-- With the weighted Wolfsberg–Helmholz formula, the mixing margin Kw−1−d is the product of 1−d and the bracket Bs. -/
theorem weighted_mixing_margin_factorises (d k Bs Kw : ℝ) (hd : 0 < d) (hk : 0 < k)
    (eBs : Bs = (k - 1) * (1 + d) * (1 + d ^ 2) - d) (eKw : Kw = k + d ^ 2 + d ^ 4 * (1 - k)) :
    Kw - 1 - d = (1 - d) * Bs := by
  subst eKw eBs
  ring

/-- For the constant k = 7/4, the bracket in the weighted mixing margin equals 3/4 − d/4 + (3/4)d²(1+d). -/
theorem margin_bracket_at_constant_seven_quarters (d : ℝ) (hd : 0 < d) :
    (7 / 4 - 1) * (1 + d) * (1 + d ^ 2) - d = 3 / 4 - d / 4 + 3 / 4 * d ^ 2 * (1 + d) := by
  ring

/-- With the weighted formula for Hij, the coupling Vs = Hij−s·Hii equals the product of the overlap s, the shallow orbital energy Hjj = −p and the bracket (k−1)(1+d)(1+d²)−d, where d = (m−p)/(m+p). -/
theorem weighted_coupling_eq_overlap_times_shallow_energy_times_bracket (s k p m Vs : ℝ) (hs : 0 < s) (hk : 0 < k) (hp : 0 < p) (hm : 0 < m)
    (eVs : Vs = (-s) * (m + p) / 2 * (k + ((m - p) / (m + p)) ^ 2 + ((m - p) / (m + p)) ^ 4 * (1 - k)) + s * m) :
    Vs = (-s) * p * ((k - 1) * (1 + (m - p) / (m + p)) * (1 + ((m - p) / (m + p)) ^ 2) - (m - p) / (m + p)) := by
  subst eVs
  field_simp
  ring

end OrbitalMixingInATwoOrbital
